import Mathlib

/-!
# Local pseudopotential in a crystal: the G = 0 energy and form-factor slopes

Electrons in a crystal interact with ions through spherical local pseudopotentials (Hartree atomic units). A cell of volume Om holds Ne electrons and total ionic charge Zc; Zs is one ion's charge. Asum sums, over the cell's atoms, the volume integral of the non-Coulomb part, the pseudopotential plus Zs/r. In the G = 0 energy terms, 1/r is screened to exp(−lam·r)/r.

For a nonzero reciprocal vector G, g = G², and the form factor v(g) is the pseudopotential's Fourier transform. At fixed electron counts carried along by the strain, each G contributes to the trace of the local stress in proportion to −3v − 2g·dv/dg.

The empty-core potential vanishes within radius rcs and equals −Zs/r outside. Smoothed by a normalized Gaussian of standard deviation ws, it has form factor vs; dvs denotes the closed expression for its slope with respect to g.
-/

open Real

namespace LocalPseudopotentialInACrystalThe

/-- The screened G = 0 terms of the electron–ion, Hartree and ion–ion energies add up to Ne·Asum/Om plus 2π(Ne − Zc)²/(Om·lam²), a term proportional to the square of the cell's net charge. -/
theorem screened_zero_wavevector_energy_sum (lam Ne Zc Asum Om : ℝ) (hlam : 0 < lam) (hNe : 0 < Ne) (hZc : 0 < Zc) (hAsum : 0 < Asum)
    (hOm : 0 < Om) :
    Ne / Om * (Asum - 4 * π * Zc / lam ^ 2) + 2 * π * Ne ^ 2 / (Om * lam ^ 2) + 2 * π * Zc ^ 2 / (Om * lam ^ 2) = Ne * Asum / Om + 2 * π * (Ne - Zc) ^ 2 / (Om * lam ^ 2) := by
  ring

/-- For the bare Coulomb form factor v = −4π·Zs/g with g > 0, the combination −3v − 2g·dv/dg equals 4π·Zs/g, that is, −v. -/
theorem coulomb_stress_trace_factor_eq_neg_form_factor (g Zs : ℝ) (hg : 0 < g) (hZs : 0 < Zs) :
    (-3) * ((-4) * π * Zs / g) - 2 * g * deriv (fun g ↦ (-4) * π * Zs / g) g = 4 * π * Zs / g := by
  have hder : HasDerivAt (fun g ↦ (-4) * π * Zs / g) _ g :=
    (hasDerivAt_const _ ((-4) * π * Zs)).fun_div (hasDerivAt_id' _) (by positivity)
  rw [hder.deriv]
  field_simp
  ring

/-- For g > 0, the derivative with respect to g of the smoothed empty-core form factor vs = −(4π·Zs/g)·cos(rcs·√g)·exp(−ws²·g/2) is dvs = −(1/g + ws²/2)·vs + 2π·Zs·rcs·sin(rcs·√g)·exp(−ws²·g/2)/(√g)³. -/
theorem smoothed_empty_core_form_factor_slope (g rcs ws Zs vs dvs : ℝ) (hg : 0 < g) (hrcs : 0 < rcs) (hws : 0 < ws) (hZs : 0 < Zs)
    (evs : vs = (-4) * π * Zs * cos (rcs * √g) * exp ((-ws ^ 2) * g / 2) / g)
    (edvs : dvs = (-(1 / g + ws ^ 2 / 2)) * vs + 2 * π * Zs * rcs * sin (rcs * √g) * exp ((-ws ^ 2) * g / 2) / (√g) ^ 3) :
    deriv (fun g ↦ (-4) * π * Zs * cos (rcs * √g) * exp ((-ws ^ 2) * g / 2) / g) g = dvs := by
  subst edvs evs
  have hder : HasDerivAt (fun g ↦ (-4) * π * Zs * cos (rcs * √g) * exp ((-ws ^ 2) * g / 2) / g) _ g :=
    (((((hasDerivAt_id' _).sqrt (by positivity)).const_mul rcs).cos.const_mul ((-4) * π * Zs)).fun_mul (((hasDerivAt_id' _).const_mul (-ws ^ 2)).div_const 2).exp).fun_div (hasDerivAt_id' _) (by positivity)
  rw [hder.deriv]
  grind

end LocalPseudopotentialInACrystalThe
